import Mathlib

/-!
# Channel temperature and apparent activation energy in a self-heating transistor

A transistor ages at fixed terminal voltages and heats itself. T is the absolute ambient temperature, and the self-heating rise is the channel temperature minus T. The lifetime is taken as A·exp(Eₐ/(k_B·Tⱼ)), with Tⱼ the channel temperature and A and Eₐ constant. The apparent activation energy is k_B times the derivative of ln(lifetime) with respect to 1/T. Its ratio to Eₐ is (T/Tⱼ)²·dTⱼ/dT.

Two models of the channel temperature occur. In the first it is tjw, with 1/tjw = 1/T − w and a positive constant w. In the second it is tjc, for constant thermal resistance and a drain current inversely proportional to the channel temperature. There the positive constant q is the product of the self-heating rise and the channel temperature.
-/

open Real

namespace ChannelTemperatureAndApparentActivationEnergy

/-- If the channel temperature is T/(1 − w·T), the self-heating rise is w·T²/(1 − w·T). -/
theorem self_heating_rise_of_shifted_reciprocal_temperature (T w tjw : ℝ) (hT : 0 < T) (hw : 0 < w) (hne : 1 - w * T ≠ 0)
    (etjw : tjw = T / (1 - w * T)) :
    tjw - T = w * T ^ 2 / (1 - w * T) := by
  subst etjw
  grind

/-- If the channel temperature is T/(1 − w·T), the squared ratio of ambient to channel temperature, times the derivative of the channel temperature with respect to the ambient temperature, equals 1. -/
theorem apparent_to_true_activation_energy_ratio_eq_one (T w tjw : ℝ) (hT : 0 < T) (hw : 0 < w) (hne : 1 - w * T ≠ 0) (hne1 : tjw ≠ 0)
    (etjw : tjw = T / (1 - w * T)) :
    (T / tjw) ^ 2 * deriv (fun T ↦ T / (1 - w * T)) T = 1 := by
  subst etjw
  have hder : HasDerivAt (fun T ↦ T / (1 - w * T)) _ T :=
    (hasDerivAt_id' _).fun_div (((hasDerivAt_id' _).const_mul w).const_sub 1) hne
  rw [hder.deriv]
  grind

/-- If the channel temperature is (T + √(T² + 4q))/2, its derivative with respect to the ambient temperature is 1/(1 + r), where r is the self-heating rise divided by the channel temperature. -/
theorem deriv_channel_temperature_for_inverse_current_law (T q tjc : ℝ) (hT : 0 < T) (hq : 0 < q) (hne : 1 + (tjc - T) / tjc ≠ 0)
    (etjc : tjc = (T + √(T ^ 2 + 4 * q)) / 2) :
    deriv (fun T ↦ (T + √(T ^ 2 + 4 * q)) / 2) T = 1 / (1 + (tjc - T) / tjc) := by
  subst etjc
  have hder : HasDerivAt (fun T ↦ (T + √(T ^ 2 + 4 * q)) / 2) _ T :=
    ((hasDerivAt_id' _).fun_add ((((hasDerivAt_id' _).fun_pow 2).add_const (4 * q)).sqrt (by positivity))).div_const 2
  rw [hder.deriv]
  grind

end ChannelTemperatureAndApparentActivationEnergy
